import Mathlib

/-!
# Site blocking by released isopropanol in a closed cavity

Titanium isopropoxide vapour reacts with a hydroxylated oxide in a closed, uniformly mixed cavity at constant temperature. Each precursor that binds releases y isopropanol molecules at once. Precursor and isopropanol bind irreversibly, one per site, with rates first order in gas molecules and in free sites.

The variable t is not time but reaction progress: the precursor rate constant times the time integral of the number of free sites per cavity volume. r is the rate constant of isopropanol binding divided by that of precursor binding, with r ≠ 1.

A ligand due to be released is on a gaseous precursor with probability a, in free isopropanol with probability b, and in isopropanol bound to a site with probability cb. At t = 0 it is on a gaseous precursor. Bg is the number of sites blocked by isopropanol per adsorbed metal atom, accumulated from the start.
-/

open Real

namespace SiteBlockingByReleasedIsopropanolIn

/-- The closed expression for the probability b that the ligand is in free isopropanol satisfies the rate equation db/dt = a − r·b. -/
theorem free_isopropanol_rate_equation (t r a b : ℝ) (ht : 0 < t) (hr : 0 < r) (hne : r - 1 ≠ 0) (ea : a = exp (-t))
    (eb : b = (exp (-t) - exp ((-r) * t)) / (r - 1)) :
    deriv (fun t ↦ (exp (-t) - exp ((-r) * t)) / (r - 1)) t = a - r * b := by
  subst eb ea
  have hder : HasDerivAt (fun t ↦ (exp (-t) - exp ((-r) * t)) / (r - 1)) _ t :=
    ((hasDerivAt_id' _).fun_neg.exp.fun_sub ((hasDerivAt_id' _).const_mul (-r)).exp).div_const (r - 1)
  rw [hder.deriv]
  field_simp
  ring

/-- The probability that the ligand is in bound isopropanol, written as one minus the probabilities of the other two states, has the derivative r·b with respect to t. -/
theorem bound_isopropanol_rate_equation (t r b : ℝ) (ht : 0 < t) (hr : 0 < r) (hne : r - 1 ≠ 0)
    (eb : b = (exp (-t) - exp ((-r) * t)) / (r - 1)) :
    deriv (fun t ↦ 1 - exp (-t) - (exp (-t) - exp ((-r) * t)) / (r - 1)) t = r * b := by
  subst eb
  have hder : HasDerivAt (fun t ↦ 1 - exp (-t) - (exp (-t) - exp ((-r) * t)) / (r - 1)) _ t :=
    ((hasDerivAt_id' _).fun_neg.exp.const_sub 1).fun_sub (((hasDerivAt_id' _).fun_neg.exp.fun_sub ((hasDerivAt_id' _).const_mul (-r)).exp).div_const (r - 1))
  rw [hder.deriv]
  field_simp
  ring

/-- The closed formula for the blocked sites per adsorbed metal atom, Bg, equals y·cb/(1 − a), where 1 − a is the probability that the precursor has left the gas. -/
theorem blocked_sites_per_metal_atom_eq_bound_ratio (t r y Bg a b cb : ℝ) (ht : 0 < t) (hr : 0 < r) (hy : 0 < y) (hne : 1 - exp (-t) ≠ 0)
    (hne1 : r - 1 ≠ 0) (hne2 : 1 - a ≠ 0)
    (eBg : Bg = y / (1 - exp (-t)) * (1 - (r * exp (-t) - exp ((-r) * t)) / (r - 1)))
    (ea : a = exp (-t)) (eb : b = (exp (-t) - exp ((-r) * t)) / (r - 1))
    (ecb : cb = 1 - a - b) :
    Bg = y * cb / (1 - a) := by
  subst ecb eb ea eBg
  field_simp
  ring

end SiteBlockingByReleasedIsopropanolIn
